import Mathlib

/-!
# Landau–Teller excitation of a molecular vibration by collision

A projectile hits a molecule head-on (reduced mass mus, initial relative speed v), exciting a harmonic mode (coordinate x, mass ms, angular frequency w); hb is ħ. The repulsion is proportional to exp(−a(R−gs·x)), with R the centre-of-mass separation and gs·x the struck atom's displacement. Premises: coupling linear in x, a classical path without back-action, first-order perturbation theory. The force's Fourier transform at w has magnitude gs·mus·v·πκ/sinh ξ, where κ=2w/(a·v) and ξ=πw/(a·v); its square divided by 2·ms·hb·w is the 0→1 excitation probability. For slow collisions, the thermal average at temperature T has an integrand proportional to exp(−f), where f(y)=y+2·ys^(3/2)/√y, y is the collision energy over kT (k is Boltzmann's constant), and ys=(π²·mus·w²/(2a²kT))^(1/3). For the bend of linear O–C–O, m1 and m2 are the carbon and oxygen masses, and x is the carbon's displacement relative to the oxygens.
-/

open Real

namespace LandauTellerExcitationOfAMolecular

/-- The square of the Fourier amplitude gs·mus·v·πκ/sinh ξ, divided by 2·ms·hb·w, equals the Landau–Teller expression C/sinh²ξ, with C = 2π²·gs²·mus²·w/(ms·hb·a²). -/
theorem landau_teller_probability_from_fourier_amplitude (v a w mus ms gs hb : ℝ) (hv : 0 < v) (ha : 0 < a) (hw : 0 < w) (hmus : 0 < mus)
    (hms : 0 < ms) (hgs : 0 < gs) (hhb : 0 < hb) :
    (gs * mus * v * π * (2 * w / (a * v)) / sinh (π * w / (a * v))) ^ 2 / (2 * ms * hb * w) = 2 * π ^ 2 * gs ^ 2 * mus ^ 2 * w / (ms * hb * a ^ 2 * (sinh (π * w / (a * v))) ^ 2) := by
  field_simp

/-- The vibrational quantum hb·w times the Landau–Teller probability, divided by the collision energy mus·v²/2, equals (4·gs²·mus/ms)·(ξ/sinh ξ)². -/
theorem fraction_of_collision_energy_taken_up_by_vibration (v a w mus ms gs hb : ℝ) (hv : 0 < v) (ha : 0 < a) (hw : 0 < w) (hmus : 0 < mus)
    (hms : 0 < ms) (hgs : 0 < gs) (hhb : 0 < hb) :
    hb * w * 2 * π ^ 2 * gs ^ 2 * mus ^ 2 * w / (ms * hb * a ^ 2 * (sinh (π * w / (a * v))) ^ 2) / (mus * v ^ 2 / 2) = 4 * gs ^ 2 * mus / ms * (π * w / (a * v)) ^ 2 / (sinh (π * w / (a * v))) ^ 2 := by
  field_simp
  ring

/-- The adiabatic term 2·ys^(3/2)/√y of the thermal exponent f has derivative −1 with respect to y at y = ys. -/
theorem adiabatic_term_has_slope_minus_one_at_ys (ys : ℝ) (hys : 0 < ys) :
    deriv (fun y ↦ 2 * (√ys) ^ 3 / √y) ys = -1 := by
  have hder : HasDerivAt (fun y ↦ 2 * (√ys) ^ 3 / √y) _ ys :=
    (hasDerivAt_const _ (2 * (√ys) ^ 3)).fun_div ((hasDerivAt_id' _).sqrt (by positivity)) (by positivity)
  rw [hder.deriv]
  field_simp
  ring

/-- At y = ys, the thermal exponent f(y) = y + 2·ys^(3/2)/√y takes the value 3·ys. -/
theorem thermal_exponent_at_ys_equals_three_ys (ys : ℝ) (hys : 0 < ys) :
    ys + 2 * (√ys) ^ 3 / √ys = 3 * ys := by
  field_simp
  rw [Real.sq_sqrt (by positivity)]
  ring

/-- With M = m1 + 2·m2, weight the squared displacements per unit x, (2·m2/M)² for the carbon and (m1/M)² for each of the two oxygens, by the atomic masses. Their sum, the effective mass of the bend, equals 2·m2·m1/M. -/
theorem effective_mass_of_symmetric_triatomic_bend (m1 m2 : ℝ) (hm1 : 0 < m1) (hm2 : 0 < m2) :
    m1 * (2 * m2 / (m1 + 2 * m2)) ^ 2 + 2 * m2 * (m1 / (m1 + 2 * m2)) ^ 2 = 2 * m2 * m1 / (m1 + 2 * m2) := by
  field_simp
  ring

end LandauTellerExcitationOfAMolecular
